import Mathlib

/-!
# Iron capture by precipitates below a denuded zone in silicon

A silicon wafer has a reflecting surface and a sink-free zone of width ws above a thick bulk holding m spherical precipitates per volume, each of capture radius b. Dissolved iron has the constant diffusivity Ds. Its excess over the equilibrium concentration vanishes at a precipitate, and each precipitate is assumed to be fed by the steady diffusion field of an isolated sphere. At distance r from the centre the excess is then us·(1 − b/r), where us is the excess far from the sphere. The capture length is l = 1/√(4π·m·b). For ws ≫ l, the slowest decay time of the excess is approximately τ₀ = 4(ws + l)²/(π²·Ds). Its factor 4/(π²·Ds) does not depend on m, so τ₀ and (ws + l)² have the same logarithmic derivative with respect to m. The quantities b, us, Ds, ws and m are positive.
-/

open Real

namespace IronCaptureByPrecipitatesBelowA

/-- For the excess profile us·(1 − b/r), the sphere's area 4π·b² times the inward diffusion flux at r = b (Ds times the radial derivative of the profile) equals 4π·Ds·b·us. -/
theorem capture_rate_of_isolated_sphere (b us Ds : ℝ) (hb : 0 < b) (hus : 0 < us) (hDs : 0 < Ds) :
    4 * π * b ^ 2 * Ds * deriv (fun r ↦ us * (1 - b / r)) b = 4 * π * Ds * b * us := by
  have hder : HasDerivAt (fun r ↦ us * (1 - b / r)) _ b :=
    (((hasDerivAt_const _ b).fun_div (hasDerivAt_id' _) (by positivity)).const_sub 1).const_mul us
  rw [hder.deriv]
  field_simp
  ring

/-- At fixed zone width ws and capture radius b, the precipitate density m times the derivative of ln((ws + l)²) with respect to m equals −l/(ws + l), where l = 1/√(4π·m·b) is the capture length. -/
theorem log_sensitivity_of_thick_zone_time_to_precipitate_density (b ws m : ℝ) (hb : 0 < b) (hws : 0 < ws) (hm : 0 < m) :
    m * deriv (fun m ↦ log ((ws + 1 / √(4 * π * m * b)) ^ 2)) m = (-(1 / √(4 * π * m * b))) / (ws + 1 / √(4 * π * m * b)) := by
  have hder : HasDerivAt (fun m ↦ log ((ws + 1 / √(4 * π * m * b)) ^ 2)) _ m :=
    ((((hasDerivAt_const _ 1).fun_div ((((hasDerivAt_id' _).const_mul (4 * π)).mul_const b).sqrt (by positivity)) (by positivity)).const_add ws).fun_pow 2).log (by positivity)
  rw [hder.deriv]
  grind

end IronCaptureByPrecipitatesBelowA
